import Mathlib

/-!
# Amplification factor and barrier control in a permeable-base transistor

A grid of thin parallel metal wires (radius r, period p) lies at x = 0 between a plane emitter at x = −a, at potential 0, and a plane collector at x = b. There is no space charge, and the near field of the grid is negligible at both planes. The wire potential is the gate voltage minus the built-in voltage. Let Λ = −ln(2 sin(πr/p)).

In the first theorem, l = pΛ/(2π), u is the wire potential, v is the mean potential slope along x at the emitter, and v(a + b) + b(va − u)/l is the collector potential.

In the second, l = Λ, u = 2πb/(pΛ) is the amplification factor, v is the x-coordinate of the potential's saddle point in an opening, and sx = ln(1 + exp(2πv/p)).
-/

open Real

namespace AmplificationFactorAndBarrierControlIn

/-- At fixed mean emitter field, minus the derivative of the collector potential with respect to the wire potential equals b/l, the amplification factor. -/
theorem amplification_factor_at_fixed_emitter_field (a b l u v : ℝ) (ha : 0 < a) (hb : 0 < b) (hl : 0 < l) (hu : 0 < u) (hv : 0 < v) :
    -deriv (fun u ↦ v * (a + b) + b * (v * a - u) / l) u = -((-b) / l) := by
  have hder : HasDerivAt (fun u ↦ v * (a + b) + b * (v * a - u) / l) _ u :=
    ((((hasDerivAt_id' _).const_sub (v * a)).const_mul b).div_const l).const_add (v * (a + b))
  rw [hder.deriv]
  ring

/-- For a saddle point on the collector side of the grid, the expression for the gate's control of the saddle potential, divided by that for the collector's control, simplifies to a closed form in the amplification factor, the saddle position and the grid geometry. -/
theorem gate_to_collector_barrier_control_ratio (sx a b l u v : ℝ) (hsx : 0 < sx) (ha : 0 < a) (hb : 0 < b) (hl : 0 < l) (hu : 0 < u)
    (hv : 0 < v) :
    ((a + v) * u / (a + b + u * a) + sx * (a * u / (a + b + u * a) - 1) / l) / ((a + v) / (a + b + u * a) + sx * a / (l * (a + b + u * a))) = (u * (a + v) - (a + b) * sx / l) / (a + v + a * sx / l) := by
  field_simp
  ring

end AmplificationFactorAndBarrierControlIn
